import Mathlib

/-!
# Currents at the two ends of a MOS switch during turn-off

An n-channel MOS transistor connects a bit line, held at a fixed voltage, to a storage cell while its gate voltage falls at the rate r. The channel has length l and width w, and x is the distance from the bit-line end. The gate capacitance per area is cx, the constant electron mobility is m, and s is the gate voltage minus the bit-line voltage and the threshold voltage. The cell voltage minus the bit-line voltage is v.

The electron charge per length is taken as uniform, with magnitude cx·w·s, and current flows by drift alone, counted positive from bit line to cell. The channel potential relative to the bit line is taken to be v·x/l − r·x·(l − x)/(2·m·s). Below, β stands for m·cx·w/l and C for the total gate capacitance cx·w·l.
-/

open Real

namespace CurrentsAtTheTwoEndsOf

/-- For the given potential profile, the drift current at the bit-line end is the conduction term −β·s·v plus C·r/2. -/
theorem drift_current_at_bit_line_end (l w cx m r s v : ℝ) (hl : 0 < l) (hw : 0 < w) (hcx : 0 < cx) (hm : 0 < m) (hr : 0 < r)
    (hs : 0 < s) :
    (-m) * cx * w * s * deriv (fun x ↦ v * x / l - r * x * (l - x) / (2 * m * s)) 0 = (-(m * cx * w / l)) * s * v + cx * w * l * r / 2 := by
  have hder : HasDerivAt (fun x ↦ v * x / l - r * x * (l - x) / (2 * m * s)) _ 0 :=
    (((hasDerivAt_id' _).const_mul v).div_const l).fun_sub ((((hasDerivAt_id' _).const_mul r).fun_mul ((hasDerivAt_id' _).const_sub l)).div_const (2 * m * s))
  rw [hder.deriv]
  field_simp
  ring

/-- For the same profile, the drift current at the cell end is the conduction term −β·s·v minus C·r/2. -/
theorem drift_current_at_cell_end (l w cx m r s v : ℝ) (hl : 0 < l) (hw : 0 < w) (hcx : 0 < cx) (hm : 0 < m) (hr : 0 < r)
    (hs : 0 < s) :
    (-m) * cx * w * s * deriv (fun x ↦ v * x / l - r * x * (l - x) / (2 * m * s)) l = (-(m * cx * w / l)) * s * v - cx * w * l * r / 2 := by
  have hder : HasDerivAt (fun x ↦ v * x / l - r * x * (l - x) / (2 * m * s)) _ l :=
    (((hasDerivAt_id' _).const_mul v).div_const l).fun_sub ((((hasDerivAt_id' _).const_mul r).fun_mul ((hasDerivAt_id' _).const_sub l)).div_const (2 * m * s))
  rw [hder.deriv]
  field_simp
  ring

end CurrentsAtTheTwoEndsOf
